import Mathlib

/-!
# Energy gap and Marcus-like barrier for internal conversion with two accepting modes

Two diabatic electronic states, 1 and 2, share two harmonic accepting modes a and b, with dimensionless coordinates Qa, Qb and positive frequencies oa, ob, equal in both states (ħ = 1). Ev1, Ev2 are the states' energies at Qa = Qb = 0. The linear terms of their potentials Vs1, Vs2 are ka1·Qa + kb1·Qb and ka2·Qa + kb2·Qb. The harmonic potential of the promoting mode, which couples the states, is identical in both and is omitted.

Ls = (ka2 − ka1)²/(2·oa) + (kb2 − kb1)²/(2·ob) is the reorganisation energy. The zero-phonon gap, named gap, is the minimum of Vs2 minus the minimum of Vs1. Further, Ds = (ka2 − ka1)²/(4·oa) + (kb2 − kb1)²/(4·ob) and Fs = (ka2² − ka1²)/(4·oa) + (kb2² − kb1²)/(4·ob). The barrier in the Marcus-like high-temperature rate is taken as (gap − Ls)²/(4·Ls).
-/

open Real

namespace EnergyGapAndMarcusLikeBarrier

/-- The difference Vs2 − Vs1 of the diabatic potentials equals the zero-phonon gap minus the reorganisation energy, plus terms linear in the accepting coordinates measured from the minimum of Vs2, namely Qa + ka2/oa and Qb + kb2/ob. Their coefficients are ka2 − ka1 and kb2 − kb1. -/
theorem diabatic_potential_difference_linear_in_coordinates (oa ob ka1 ka2 kb1 kb2 Ev1 Ev2 Qa Qb Ls Vs1 Vs2 gap : ℝ) (hoa : 0 < oa) (hob : 0 < ob)
    (eLs : Ls = (ka2 - ka1) ^ 2 / (2 * oa) + (kb2 - kb1) ^ 2 / (2 * ob))
    (eVs1 : Vs1 = Ev1 + oa * Qa ^ 2 / 2 + ob * Qb ^ 2 / 2 + ka1 * Qa + kb1 * Qb)
    (eVs2 : Vs2 = Ev2 + oa * Qa ^ 2 / 2 + ob * Qb ^ 2 / 2 + ka2 * Qa + kb2 * Qb)
    (egap : gap = Ev2 - ka2 ^ 2 / (2 * oa) - kb2 ^ 2 / (2 * ob) - (Ev1 - ka1 ^ 2 / (2 * oa) - kb1 ^ 2 / (2 * ob))) :
    Vs2 - Vs1 = gap - Ls + (ka2 - ka1) * (Qa + ka2 / oa) + (kb2 - kb1) * (Qb + kb2 / ob) := by
  subst egap eVs2 eVs1 eLs
  ring

/-- For nonzero Ls and Ds, the Marcus-like barrier (gap − Ls)²/(4·Ls) equals ((Ev2 − Ev1)/2 − Fs − Ds)²/(2·Ds). -/
theorem marcus_barrier_two_forms_agree (oa ob ka1 ka2 kb1 kb2 Ev1 Ev2 Ds Fs Ls gap : ℝ) (hoa : 0 < oa) (hob : 0 < ob)
    (hne : 4 * Ls ≠ 0) (hne1 : 2 * Ds ≠ 0)
    (eDs : Ds = (ka2 - ka1) ^ 2 / (4 * oa) + (kb2 - kb1) ^ 2 / (4 * ob))
    (eFs : Fs = (ka2 ^ 2 - ka1 ^ 2) / (4 * oa) + (kb2 ^ 2 - kb1 ^ 2) / (4 * ob))
    (eLs : Ls = (ka2 - ka1) ^ 2 / (2 * oa) + (kb2 - kb1) ^ 2 / (2 * ob))
    (egap : gap = Ev2 - ka2 ^ 2 / (2 * oa) - kb2 ^ 2 / (2 * ob) - (Ev1 - ka1 ^ 2 / (2 * oa) - kb1 ^ 2 / (2 * ob))) :
    (gap - Ls) ^ 2 / (4 * Ls) = ((Ev2 - Ev1) / 2 - Fs - Ds) ^ 2 / (2 * Ds) := by
  subst egap eLs eFs eDs
  field_simp
  ring

end EnergyGapAndMarcusLikeBarrier
